import Mathlib

/-!
# Convergence factor of Gauss–Seidel waveform relaxation for two coupled RC nodes

Two circuit nodes have capacitances C1, C2 and conductances G1, G2 to ground, and are joined by a coupling conductance Gc. All elements are constant and positive. Gauss–Seidel waveform relaxation integrates node 1 using the previous waveform of node 2, then node 2 using the new waveform of node 1, starting from the true initial voltages and without discretisation error. Each sweep multiplies the Laplace transform of the node-2 error by ρ/((1 + sτ₁)(1 + sτ₂)), where s is the Laplace variable, τ₁ = C1/(G1 + Gc) and τ₂ = C2/(G2 + Gc) are the time constants, and ρ = Gc²/((G1 + Gc)(G2 + Gc)) is the convergence factor per sweep on an unlimited time interval. In the theorems, ρ, τ₁ and τ₂ are written out, log is the natural logarithm, and deriv is the derivative with respect to Gc at fixed G1 and G2.
-/

open Real

namespace ConvergenceFactorOfGaussSeidelWaveform

/-- The convergence factor ρ divided by the product of the time constants τ₁τ₂ equals Gc²/(C1·C2). -/
theorem convergence_factor_div_time_constants (G1 G2 Gc C1 C2 : ℝ) (hG1 : 0 < G1) (hG2 : 0 < G2) (hGc : 0 < Gc) (hC1 : 0 < C1)
    (hC2 : 0 < C2) :
    Gc ^ 2 / ((G1 + Gc) * (G2 + Gc)) / (C1 / (G1 + Gc) * (C2 / (G2 + Gc))) = Gc ^ 2 / (C1 * C2) := by
  field_simp

/-- The logarithmic slope of the convergence factor with respect to the coupling conductance, Gc·d(ln ρ)/dGc, equals G1/(G1 + Gc) + G2/(G2 + Gc). -/
theorem convergence_factor_log_slope_in_coupling (G1 G2 Gc : ℝ) (hG1 : 0 < G1) (hG2 : 0 < G2) (hGc : 0 < Gc) :
    Gc * deriv (fun Gc ↦ log (Gc ^ 2 / ((G1 + Gc) * (G2 + Gc)))) Gc = G1 / (G1 + Gc) + G2 / (G2 + Gc) := by
  have hder : HasDerivAt (fun Gc ↦ log (Gc ^ 2 / ((G1 + Gc) * (G2 + Gc)))) _ Gc :=
    (((hasDerivAt_id' _).fun_pow 2).fun_div (((hasDerivAt_id' _).const_add G1).fun_mul ((hasDerivAt_id' _).const_add G2)) (by positivity)).log (by positivity)
  rw [hder.deriv]
  field_simp
  ring

end ConvergenceFactorOfGaussSeidelWaveform
